import Mathlib

/-!
# Forward Rayleigh amplitude of a Dirac electron in a constant potential

A Dirac electron of momentum p and energy E in a constant potential V scatters a photon forward with amplitude −r_e·g, where r_e is the classical electron radius. Units are ħ = c = m = 1. The photon has frequency w, wave number k along z and polarisation along x. The symbol px is the electron's momentum component along the polarisation, and W = E − V = √(1 + p²). Further, a = W·w − p_z·k, with p_z the momentum component along z, and b = w² − k².

The premise is second-order perturbation theory, summed over intermediate states of both signs of energy. It gives g as the sum of the two terms (2px² ± a)/[W(b ± 2a)], from the states at momenta p ± k. The dipole approximation sets k = 0, so that a = W·w and b = w². The theorems are algebraic steps from these expressions.
-/

open Real

namespace ForwardRayleighAmplitudeOfADirac

/-- For positive W, a and b with b ≠ 2a, the two second-order terms (2px² ± a)/[W(b ± 2a)] add up to 4(a² − px²·b)/[W(4a² − b²)]. -/
theorem forward_amplitude_sum_of_two_terms (px W a b : ℝ) (hW : 0 < W) (ha : 0 < a) (hb : 0 < b) (hne : b - 2 * a ≠ 0)
    (hne1 : W * (4 * a ^ 2 - b ^ 2) ≠ 0) :
    ((2 * px ^ 2 + a) / (b + 2 * a) + (2 * px ^ 2 - a) / (b - 2 * a)) / W = 4 * (a ^ 2 - px ^ 2 * b) / (W * (4 * a ^ 2 - b ^ 2)) := by
  grind

/-- For positive w and W with w ≠ 2W, the expression for g at the dipole values a = W·w and b = w² equals (1/W − px²/W³)/(1 − w²/(4W²)). -/
theorem dipole_amplitude_factorization (px w W : ℝ) (hw : 0 < w) (hW : 0 < W) (hne : W * (4 * (W * w) ^ 2 - w ^ 4) ≠ 0)
    (hne1 : 1 - w ^ 2 / (4 * W ^ 2) ≠ 0) :
    4 * ((W * w) ^ 2 - px ^ 2 * w ^ 2) / (W * (4 * (W * w) ^ 2 - w ^ 4)) = (1 / W - px ^ 2 / W ^ 3) / (1 - w ^ 2 / (4 * W ^ 2)) := by
  field_simp

end ForwardRayleighAmplitudeOfADirac
